import Mathlib

/-!
# Exponents in the impact broadening of a spectral line by a power-law potential

A perturber at distance r shifts an atom's transition frequency by C_p/r^p. The theorems' only variable, p, is this power; physically p > 3. Collisions are adiabatic, with independent perturbers of density n on straight paths. Put ν = 2/(p − 1).

The dipole correlation function at time τ is exp(−n g(τ)), where g is a term linear in τ plus a remainder. Splitting the impact parameters at a radius R bounds the remainder by two terms, proportional to R² and τR^(3−p). R is chosen proportional to τ^(1/(p−1)).

The linear term gives the impact width and shift, both proportional to n⟨v^(1−ν)⟩, averaged over relative speed v. For Maxwell speeds at temperature T this average varies as T^((1−ν)/2), and for an ideal gas at fixed pressure n varies as 1/T. The theorems prove only the algebra of the exponents.
-/

open Real

namespace ExponentsInTheImpactBroadeningOf

/-- For p > 0 and p ≠ 1, the exponent 1 + (3 − p)/(p − 1) equals 2/(p − 1). These are the powers of τ in the two terms τR^(3−p) and R² of the remainder bound when R is proportional to τ^(1/(p−1)). -/
theorem remainder_bound_time_exponents_agree (p : ℝ) (hp : 0 < p) (hne : p - 1 ≠ 0) :
    1 + (3 - p) / (p - 1) = 2 / (p - 1) := by
  field_simp
  ring

/-- For p > 0 and p ≠ 1, the temperature exponent of the width and shift at fixed pressure, (1 − 2/(p − 1))/2 from the speed average plus −1 from the density, equals −(p + 1)/(2(p − 1)). -/
theorem temperature_exponent_at_fixed_pressure (p : ℝ) (hp : 0 < p) (hne : p - 1 ≠ 0) (hne1 : 2 * (p - 1) ≠ 0) :
    (1 - 2 / (p - 1)) / 2 - 1 = (-(p + 1)) / (2 * (p - 1)) := by
  field_simp
  ring

end ExponentsInTheImpactBroadeningOf
